import Mathlib

/-!
# Gallium uptake on GaAs with leaking methyl passivation

A trimethylgallium pulse of length t reaches As-rich GaAs(001), modelled as equivalent, independent sites. Ga deposits at constant rate a on any methyl-free site and stays. Each deposition leaves one methyl, which blocks its site completely. Methyls desorb at constant first-order rate d and do not return. The methyl-covered fraction θ and the uptake N (Ga atoms per site, in layers) start at zero and obey θ′ = a(1−θ) − d·θ and N′ = a(1−θ), where primes denote time derivatives.

In the theorems, t, a and d are positive, k = a+d is the relaxation rate, th is the coverage θ = (a/k)(1−exp(−kt)), Nt is the uptake N = a·d·t/k + (a/k)²(1−exp(−kt)), and u is the scaled pulse length kt. The comments also use the dose x = a·t, the number of methyl lifetimes y = d·t, and the ratio ε = d/a.
-/

open Real

namespace GalliumUptakeOnGaasWithLeaking

/-- The coverage θ = (a/k)(1 − exp(−kt)) satisfies the methyl balance: its time derivative is deposition on free sites, a(1 − θ), minus desorption, d·θ. -/
theorem methyl_coverage_satisfies_balance (t a d k th : ℝ) (ht : 0 < t) (ha : 0 < a) (hd : 0 < d) (ek : k = a + d)
    (eth : th = a / k * (1 - exp ((-k) * t))) :
    deriv (fun t ↦ a / (a + d) * (1 - exp ((-(a + d)) * t))) t = a * (1 - th) - d * th := by
  subst eth ek
  have hder : HasDerivAt (fun t ↦ a / (a + d) * (1 - exp ((-(a + d)) * t))) _ t :=
    (((hasDerivAt_id' _).const_mul (-(a + d))).exp.const_sub 1).const_mul (a / (a + d))
  rw [hder.deriv]
  field_simp
  ring

/-- The time derivative of the uptake N = a·d·t/k + (a/k)²(1 − exp(−kt)) equals the deposition rate on methyl-free sites, a(1 − θ). -/
theorem uptake_rate_eq_deposition_on_free_sites (t a d k th : ℝ) (ht : 0 < t) (ha : 0 < a) (hd : 0 < d) (ek : k = a + d)
    (eth : th = a / k * (1 - exp ((-k) * t))) :
    deriv (fun t ↦ a * d * t / (a + d) + (a / (a + d)) ^ 2 * (1 - exp ((-(a + d)) * t))) t = a * (1 - th) := by
  subst eth ek
  have hder : HasDerivAt (fun t ↦ a * d * t / (a + d) + (a / (a + d)) ^ 2 * (1 - exp ((-(a + d)) * t))) _ t :=
    (((hasDerivAt_id' _).const_mul (a * d)).div_const (a + d)).fun_add ((((hasDerivAt_id' _).const_mul (-(a + d))).exp.const_sub 1).const_mul ((a / (a + d)) ^ 2))
  rw [hder.deriv]
  field_simp
  ring

/-- In terms of the dose x and the number y of methyl lifetimes in the pulse, the uptake is N = xy/(x + y) + x²(1 − exp(−x − y))/(x + y)². -/
theorem uptake_in_dose_and_methyl_lifetimes (t a d k Nt : ℝ) (ht : 0 < t) (ha : 0 < a) (hd : 0 < d) (ek : k = a + d)
    (eNt : Nt = a * d * t / k + (a / k) ^ 2 * (1 - exp ((-k) * t))) :
    a * t * (d * t) / (a * t + d * t) + (a * t) ^ 2 * (1 - exp ((-(a * t)) - d * t)) / (a * t + d * t) ^ 2 = Nt := by
  subst eNt ek
  field_simp
  ring

/-- In terms of the dose x and the rate ratio ε, the uptake is N = εx/(1 + ε) + (1 − exp(−(1 + ε)x))/(1 + ε)². -/
theorem uptake_in_dose_and_rate_ratio (t a d k Nt : ℝ) (ht : 0 < t) (ha : 0 < a) (hd : 0 < d) (ek : k = a + d)
    (eNt : Nt = a * d * t / k + (a / k) ^ 2 * (1 - exp ((-k) * t))) :
    d / a * (a * t) / (1 + d / a) + (1 - exp ((-(1 + d / a)) * (a * t))) / (1 + d / a) ^ 2 = Nt := by
  subst eNt ek
  field_simp

/-- In terms of the scaled pulse length u = kt and the rate ratio ε, the uptake is N = (εu + 1 − exp(−u))/(1 + ε)². -/
theorem uptake_in_scaled_pulse_length_and_rate_ratio (t a d k Nt : ℝ) (ht : 0 < t) (ha : 0 < a) (hd : 0 < d) (ek : k = a + d)
    (eNt : Nt = a * d * t / k + (a / k) ^ 2 * (1 - exp ((-k) * t))) :
    (d / a * k * t + 1 - exp ((-k) * t)) / (1 + d / a) ^ 2 = Nt := by
  subst eNt ek
  field_simp
  ring

/-- At fixed rates a and d, the sensitivity of the uptake to the pulse length is t·∂N/∂t = u(ε + exp(−u))/(1 + ε)², with u = kt. -/
theorem uptake_sensitivity_to_pulse_length (t a d k : ℝ) (ht : 0 < t) (ha : 0 < a) (hd : 0 < d) (ek : k = a + d) :
    t * deriv (fun t ↦ a * d * t / (a + d) + (a / (a + d)) ^ 2 * (1 - exp ((-(a + d)) * t))) t = k * t * (d / a + exp ((-k) * t)) / (1 + d / a) ^ 2 := by
  subst ek
  have hder : HasDerivAt (fun t ↦ a * d * t / (a + d) + (a / (a + d)) ^ 2 * (1 - exp ((-(a + d)) * t))) _ t :=
    (((hasDerivAt_id' _).const_mul (a * d)).div_const (a + d)).fun_add ((((hasDerivAt_id' _).const_mul (-(a + d))).exp.const_sub 1).const_mul ((a / (a + d)) ^ 2))
  rw [hder.deriv]
  field_simp

/-- For u > 0, the function g(u) = u − 2 + (u + 2)exp(−u), a factor in the sensitivity of the uptake to the desorption rate, has derivative 1 − (1 + u)exp(−u) with respect to u. -/
theorem derivative_of_desorption_sensitivity_factor (u : ℝ) (hu : 0 < u) :
    deriv (fun u ↦ u - 2 + (u + 2) * exp (-u)) u = 1 - (1 + u) * exp (-u) := by
  have hder : HasDerivAt (fun u ↦ u - 2 + (u + 2) * exp (-u)) _ u :=
    ((hasDerivAt_id' _).sub_const 2).fun_add (((hasDerivAt_id' _).add_const 2).fun_mul (hasDerivAt_id' _).fun_neg.exp)
  rw [hder.deriv]
  ring

end GalliumUptakeOnGaasWithLeaking
